import Mathlib

/-!
# Electrostatic force and pull-in of a spring-mounted strip with side fringing

A rigid, perfectly conducting strip of zero thickness, length L and real width bs hangs in vacuum on a spring of constant k, parallel to an infinite grounded plane. Its rest gap is gs; at voltage V its gap is hs. Assume L ≫ bs ≫ gs, a two-dimensional field, independent edges and quasi-static motion.

A conformal map of one edge parametrises the ground plane by the real coordinate p. The Maxwell stress gives a force per unit length ε₀V²/(2π·hs) times the integral of 1/(1 + eᵖ) over p. To first order in gap over width, the attraction is F = ε₀LV²(bs + 2hs/π)/(2hs²).

With the relative gap u = hs/gs and fringing parameter eta = 2gs/(π·bs), the balance F = k(gs − hs) reads V² = 2k·gs³·f(u)/(ε₀L·bs), where f(u) = (1 − u)u²/(1 + eta·u). Pull-in occurs at the maximum of f.
-/

open Real

namespace ElectrostaticForceAndPullInOf

/-- The integrand 1/(1 + eᵖ) of the Maxwell stress on the ground plane is minus the derivative of ln(1 + e⁻ᵖ) with respect to p. -/
theorem edge_stress_integrand_eq_neg_deriv (p : ℝ) :
    -deriv (fun p ↦ log (1 + exp (-p))) p = 1 / (1 + exp p) := by
  have hder : HasDerivAt (fun p ↦ log (1 + exp (-p))) _ p :=
    ((hasDerivAt_id' _).fun_neg.exp.const_add 1).log (by positivity)
  rw [hder.deriv]
  simp only [Real.exp_add, Real.exp_sub, Real.exp_neg]
  field_simp
  ring

/-- For positive gap and width, the geometric factor (bs + 2hs/π)/hs² of the attraction is minus the derivative of bs/hs + (2/π)(1 + ln(π·bs/hs)) with respect to the gap hs. -/
theorem fringing_force_factor_eq_neg_gap_deriv (hs bs : ℝ) (hhs : 0 < hs) (hbs : 0 < bs) :
    -deriv (fun hs ↦ bs / hs + 2 / π * (1 + log (π * bs / hs))) hs = (bs + 2 * hs / π) / hs ^ 2 := by
  have hder : HasDerivAt (fun hs ↦ bs / hs + 2 / π * (1 + log (π * bs / hs))) _ hs :=
    ((hasDerivAt_const _ bs).fun_div (hasDerivAt_id' _) (by positivity)).fun_add (((((hasDerivAt_const _ (π * bs)).fun_div (hasDerivAt_id' _) (by positivity)).log (by positivity)).const_add 1).const_mul (2 / π))
  rw [hder.deriv]
  field_simp
  ring

/-- For positive u, bs and gs, the expression that the force balance gives for ε₀LV²/k at the gap gs·u equals (2gs³/bs)·f(u), with eta = 2gs/(π·bs). -/
theorem balance_voltage_sq_in_relative_gap (u bs gs : ℝ) (hu : 0 < u) (hbs : 0 < bs) (hgs : 0 < gs) :
    gs * (1 - u) * 2 * (gs * u) ^ 2 / (bs + 2 * gs * u / π) = 2 * gs ^ 3 / bs * (1 - u) * u ^ 2 / (1 + 2 * gs * u / (π * bs)) := by
  field_simp

/-- For positive u and eta, the derivative of f with respect to u, multiplied by (1 + eta·u)², equals u·(2 − 3u + eta·u·(1 − 2u)). -/
theorem pull_in_function_deriv_numerator (u eta : ℝ) (hu : 0 < u) (heta : 0 < eta) :
    deriv (fun u ↦ (1 - u) * u ^ 2 / (1 + eta * u)) u * (1 + eta * u) ^ 2 = u * (2 - 3 * u + eta * u * (1 - 2 * u)) := by
  have hder : HasDerivAt (fun u ↦ (1 - u) * u ^ 2 / (1 + eta * u)) _ u :=
    (((hasDerivAt_id' _).const_sub 1).fun_mul ((hasDerivAt_id' _).fun_pow 2)).fun_div (((hasDerivAt_id' _).const_mul eta).const_add 1) (by positivity)
  rw [hder.deriv]
  field_simp
  ring

end ElectrostaticForceAndPullInOf
